import Mathlib

/-!
# Errors of self-energy estimators for an Anderson impurity

For an Anderson impurity with annihilation operator d and q = [d, H_int], g is the Green function G = ⟨⟨d;d†⟩⟩, fex is F = ⟨⟨q;d†⟩⟩ and jex is I = ⟨⟨q;q†⟩⟩. Further, g0ex is the noninteracting Green function G₀, sg the self-energy Σ and sh the Hartree self-energy Σ_H. The premises are the Dyson equation G₀ = 1/(1/G + Σ) and the equation-of-motion results F = ΣG and I = Σ − Σ_H + Σ²G. A solver returns G, F and I with additive errors dg = δG, df = δF and dj = δI; G₀ and Σ_H are exact.

A model solver error reweights the spectrum using the Lorentzian h(ε) = L²/(L² + ε²). Here Ls is its half-width L, ep the spectral energy ε and zs the frequency argument z.

The correlators, Σ and z are generally complex; the theorems take all variables real and positive.
-/

open Real

namespace ErrorsOfSelfEnergyEstimatorsFor

/-- The Dyson estimator 1/G₀ − 1/(G + δG) exceeds the self-energy Σ by exactly δG/[G(G + δG)]. -/
theorem dyson_estimator_error (g sg dg g0ex : ℝ) (hg : 0 < g) (hsg : 0 < sg) (hdg : 0 < dg)
    (eg0ex : g0ex = 1 / (1 / g + sg)) :
    1 / g0ex - 1 / (g + dg) - sg = dg / (g * (g + dg)) := by
  subst eg0ex
  field_simp
  ring

/-- Given F = ΣG, the ratio estimator (F + δF)/(G + δG) minus Σ equals (δF − Σ δG)/(G + δG). -/
theorem ratio_estimator_error (g sg dg df fex : ℝ) (hg : 0 < g) (hsg : 0 < sg) (hdg : 0 < dg) (hdf : 0 < df)
    (efex : fex = sg * g) :
    (fex + df) / (g + dg) - sg = (df - sg * dg) / (g + dg) := by
  subst efex
  field_simp
  ring

/-- Given F = ΣG and I = Σ − Σ_H + Σ²G, the symmetric estimator Σ_H + I + δI − (F + δF)²/(G + δG) minus Σ equals δI − 2Σ δF + Σ² δG − (δF − Σ δG)²/(G + δG). -/
theorem symmetric_estimator_error (g sg sh dg df dj fex jex : ℝ) (hg : 0 < g) (hsg : 0 < sg) (hsh : 0 < sh) (hdg : 0 < dg)
    (hdf : 0 < df) (hdj : 0 < dj) (efex : fex = sg * g) (ejex : jex = sg - sh + sg ^ 2 * g) :
    sh + jex + dj - (fex + df) ^ 2 / (g + dg) - sg = dj - 2 * sg * df + sg ^ 2 * dg - (df - sg * dg) ^ 2 / (g + dg) := by
  subst ejex efex
  field_simp
  ring

/-- For z ≠ ε, the Lorentzian weight divided by z − ε has the partial fraction form h(ε)/(z − ε) = h(z)[1/(z − ε) + (z + ε)/(L² + ε²)]. -/
theorem lorentzian_weight_partial_fractions (Ls zs ep : ℝ) (hLs : 0 < Ls) (hzs : 0 < zs) (hep : 0 < ep)
    (hne : (Ls ^ 2 + ep ^ 2) * (zs - ep) ≠ 0) (hne1 : zs - ep ≠ 0) :
    Ls ^ 2 / ((Ls ^ 2 + ep ^ 2) * (zs - ep)) = Ls ^ 2 / (Ls ^ 2 + zs ^ 2) * (1 / (zs - ep) + (zs + ep) / (Ls ^ 2 + ep ^ 2)) := by
  field_simp
  ring

end ErrorsOfSelfEnergyEstimatorsFor
